import Mathlib

/-!
# Amine uptake on an acidic coating with mass transfer and desorption

A sensor coating has Ns equal, independent acid sites per unit area, each holding at most one amine molecule; z is the occupied fraction (coverage). Cs is the constant amine concentration in the bulk air, and c_surf is the concentration just above the coating. Per site and unit time there are ks·c_surf·(1−z) adsorptions and kds·z desorptions; irreversible binding omits the latter. Supply is quasi-steady: the flux hs·(Cs−c_surf), with mass-transfer coefficient hs, equals the net uptake Ns·dz/dt. Ds is the Damköhler number ks·Ns/hs, and z_e = ks·Cs/(ks·Cs+kds) is the Langmuir equilibrium coverage. For an initially bare coating, the exposure time t obeys ks·Cs·t = G(z) = −ln(1−z) + Ds·z with irreversible binding, and ks·Cs·t = z_e·{−[1+Ds·(1−z_e)]·ln(1−z/z_e) + Ds·z} with desorption.
-/

open Real

namespace AmineUptakeOnAnAcidicCoating

/-- At the surface concentration c_surf = Cs/[1+Ds·(1−z)], the flux from the bulk air equals the adsorption rate per unit area, Ns·ks·c_surf·(1−z), which is the uptake for irreversible binding. -/
theorem irreversible_surface_concentration_balances_flux (z ks Ns hs Cs : ℝ) (hz : 0 < z) (hks : 0 < ks) (hNs : 0 < Ns) (hhs : 0 < hs)
    (hCs : 0 < Cs) (hne : 1 + ks * Ns / hs * (1 - z) ≠ 0) :
    hs * (Cs - Cs / (1 + ks * Ns / hs * (1 - z))) = Ns * ks * Cs * (1 - z) / (1 + ks * Ns / hs * (1 - z)) := by
  grind

/-- For z ≠ 1, the derivative of G(z) = −ln(1−z) + Ds·z with respect to the coverage is [1+Ds·(1−z)]/(1−z). -/
theorem derivative_of_irreversible_uptake_function (z Ds : ℝ) (hz : 0 < z) (hDs : 0 < Ds) (hne : 1 - z ≠ 0) :
    deriv (fun z ↦ (-log (1 - z)) + Ds * z) z = (1 + Ds * (1 - z)) / (1 - z) := by
  have hder : HasDerivAt (fun z ↦ (-log (1 - z)) + Ds * z) _ z :=
    (((hasDerivAt_id' _).const_sub 1).log hne).fun_neg.fun_add ((hasDerivAt_id' _).const_mul Ds)
  rw [hder.deriv]
  field_simp

/-- At the surface concentration c_surf = (Cs+kds·Ns·z/hs)/[1+Ds·(1−z)], the flux from the bulk air equals the net uptake per unit area, adsorption minus desorption. -/
theorem surface_concentration_with_desorption_balances_flux (z ks Ns hs Cs kds : ℝ) (hz : 0 < z) (hks : 0 < ks) (hNs : 0 < Ns) (hhs : 0 < hs)
    (hCs : 0 < Cs) (hkds : 0 < kds) (hne : 1 + ks * Ns / hs * (1 - z) ≠ 0) :
    hs * (Cs - (Cs + kds * Ns * z / hs) / (1 + ks * Ns / hs * (1 - z))) = Ns * (ks * (1 - z) * (Cs + kds * Ns * z / hs) / (1 + ks * Ns / hs * (1 - z)) - kds * z) := by
  grind

/-- At the surface concentration c_surf = (Cs+kds·Ns·z/hs)/[1+Ds·(1−z)], adsorption minus desorption per site equals [ks·Cs·(1−z) − kds·z]/[1+Ds·(1−z)]. The same denominator divides both the adsorption and the desorption term. -/
theorem net_rate_in_terms_of_bulk_concentration (z ks Ns hs Cs kds : ℝ) (hz : 0 < z) (hks : 0 < ks) (hNs : 0 < Ns) (hhs : 0 < hs)
    (hCs : 0 < Cs) (hkds : 0 < kds) (hne : 1 + ks * Ns / hs * (1 - z) ≠ 0) :
    ks * (1 - z) * (Cs + kds * Ns * z / hs) / (1 + ks * Ns / hs * (1 - z)) - kds * z = (ks * Cs * (1 - z) - kds * z) / (1 + ks * Ns / hs * (1 - z)) := by
  grind

/-- The net uptake per unit area equals a concentration difference divided by the sum of the transport resistance 1/hs and the reaction resistance 1/[ks·Ns·(1−z)]. The difference is Cs minus kds·z/[ks·(1−z)], the concentration in equilibrium with coverage z. -/
theorem net_uptake_as_driving_difference_over_series_resistances (z ks Ns hs Cs kds : ℝ) (hz : 0 < z) (hks : 0 < ks) (hNs : 0 < Ns) (hhs : 0 < hs)
    (hCs : 0 < Cs) (hkds : 0 < kds) (hne : 1 + ks * Ns / hs * (1 - z) ≠ 0)
    (hne1 : 1 / hs + 1 / (ks * Ns * (1 - z)) ≠ 0) (hne2 : ks * (1 - z) ≠ 0)
    (hne3 : ks * Ns * (1 - z) ≠ 0) :
    Ns * (ks * Cs * (1 - z) - kds * z) / (1 + ks * Ns / hs * (1 - z)) = (Cs - kds * z / (ks * (1 - z))) / (1 / hs + 1 / (ks * Ns * (1 - z))) := by
  grind

/-- The numerator of the net rate, ks·Cs·(1−z) − kds·z, equals (ks·Cs+kds)·(z_e−z), where z_e is the Langmuir equilibrium coverage. -/
theorem rate_numerator_proportional_to_distance_from_equilibrium (z ks Cs kds : ℝ) (hz : 0 < z) (hks : 0 < ks) (hCs : 0 < Cs) (hkds : 0 < kds) :
    ks * Cs * (1 - z) - kds * z = (ks * Cs + kds) * (ks * Cs / (ks * Cs + kds) - z) := by
  field_simp
  ring

/-- With the equilibrium coverage z_e set to 1, the expression for ks·Cs·t with desorption equals the irreversible expression G(z). -/
theorem uptake_function_at_full_equilibrium_coverage_is_irreversible_form (z Ds : ℝ) (hz : 0 < z) (hDs : 0 < Ds) :
    1 * ((-(1 + Ds * (1 - 1))) * log (1 - z / 1) + Ds * z) = (-log (1 - z)) + Ds * z := by
  ring

end AmineUptakeOnAnAcidicCoating
